import Mathlib

/-!
# The Kondo logarithm in the resistivity: first-order correction and temperature slope

Dilute, independent impurity spins scatter conduction electrons through a weak exchange coupling J (J > 0 is antiferromagnetic). The band has half-width D ≫ k_BT and constant density of states ρ per site and spin direction. Through order J³ the scattering rate is the Born rate times 1 + 2ρJ·L(ε,T), where L is the thermally cut-off Kondo logarithm at energy ε. The conductivity is proportional to the thermal average of the relaxation time. To this order the resistivity R, relative to its Born value R_B, is 1 + 2ρJ·ln(bD/k_BT), with b ≈ 0.771.

In both theorems j is ρJ. In the first, the thermal average is replaced by an average over two energies with weights p and 1 − p, at which L has the values l and s. In the second, z is k_BT in an energy unit in which bD = 3.
-/

open Real

namespace TheKondoLogarithmInTheResistivity

/-- For two energies with weights p and 1 − p and relative scattering rates 1 + 2jl and 1 + 2js, the reciprocal of the mean relative relaxation time has derivative 2(pl + (1 − p)s) with respect to j at j = 0. This is twice the weighted mean of the two values of L. -/
theorem two_energy_resistivity_first_order_coefficient (l s p : ℝ) (hne : p / (1 + 2 * 0 * l) + (1 - p) / (1 + 2 * 0 * s) ≠ 0)
    (hne1 : 1 + 2 * 0 * l ≠ 0) (hne2 : 1 + 2 * 0 * s ≠ 0) :
    deriv (fun j ↦ 1 / (p / (1 + 2 * j * l) + (1 - p) / (1 + 2 * j * s))) 0 = 2 * (p * l + (1 - p) * s) := by
  have hder : HasDerivAt (fun j ↦ 1 / (p / (1 + 2 * j * l) + (1 - p) / (1 + 2 * j * s))) _ 0 :=
    (hasDerivAt_const _ 1).fun_div (((hasDerivAt_const _ p).fun_div ((((hasDerivAt_id' _).const_mul 2).mul_const l).const_add 1) (by positivity)).fun_add ((hasDerivAt_const _ (1 - p)).fun_div ((((hasDerivAt_id' _).const_mul 2).mul_const s).const_add 1) (by positivity))) (by positivity)
  rw [hder.deriv]
  ring

/-- For z > 0, the truncated resistivity ratio 1 + 2j·ln(3/z) has logarithmic temperature derivative z·d/dz equal to −2j. -/
theorem resistivity_slope_in_log_temperature (j z : ℝ) (hz : 0 < z) :
    z * deriv (fun z ↦ 1 + 2 * j * log (3 / z)) z = (-2) * j := by
  have hder : HasDerivAt (fun z ↦ 1 + 2 * j * log (3 / z)) _ z :=
    ((((hasDerivAt_const _ 3).fun_div (hasDerivAt_id' _) (by positivity)).log (by positivity)).const_mul (2 * j)).const_add 1
  rw [hder.deriv]
  field_simp
  ring

end TheKondoLogarithmInTheResistivity
